import Mathlib

/-!
# Pulse broadening in an inverter chain with floating-body memory

A pulse of width ws crosses an inverter chain; each stage adds its trailing-edge delay minus its leading-edge delay. Stages 1–3 have rising-output delays l1, l2, l3 and falling-output delays f1, f2, f3.

In a floating-body model, a memory variable u relaxes toward the input logic level with time constant ts. The falling delay is Ks−As/2+ds·u and the rising delay Ks+As/2+ds·(1−u), with base delay Ks, fixed asymmetry As and memory coefficient ds. At the leading and trailing edges, ml and mt are the values of u (input resting low) or 1−u (input resting high).

For pulses with period Ts, memory adds ds·g per stage, with gain factor g = sinh((Ts−2·ws)/(2·ts))/sinh(Ts/(2·ts)) = (exp(−ws/ts)−z·exp(ws/ts))/(1−z), where z = exp(−Ts/ts).

In the threshold-shift theorem, Ks is instead the constant in delay = Ks/overdrive, Vs the unshifted gate overdrive, and x a threshold shift scaled by s. In the narrow-pulse theorem, x is the pulse width.
-/

open Real

namespace PulseBroadeningInAnInverterChain

/-- For a positive pulse crossing three inverters, the change in width is the alternating sum of the stages' rising-minus-falling delays: (l1 − f1) − (l2 − f2) + (l3 − f3). -/
theorem three_stage_width_change_is_alternating_sum (ws l1 l2 l3 f1 f2 f3 : ℝ) (hws : 0 < ws) (hl1 : 0 < l1) (hl2 : 0 < l2) (hl3 : 0 < l3)
    (hf1 : 0 < f1) (hf2 : 0 < f2) (hf3 : 0 < f3) :
    ws + l1 + f2 + l3 - (f1 + l2 + f3) - ws = l1 - f1 - (l2 - f2) + (l3 - f3) := by
  ring

/-- When the gate overdrive is lowered from Vs to Vs − s·x, the derivative of the delay with respect to s at s = 0 is the unshifted delay Ks/Vs times the fractional loss of overdrive x/Vs. -/
theorem first_order_delay_change_from_threshold_shift (x Ks Vs : ℝ) (hx : 0 < x) (hKs : 0 < Ks) (hVs : 0 < Vs) (hne : Vs - 0 * x ≠ 0) :
    deriv (fun s ↦ Ks / (Vs - s * x)) 0 = Ks / Vs * (x / Vs) := by
  have hder : HasDerivAt (fun s ↦ Ks / (Vs - s * x)) _ 0 :=
    (hasDerivAt_const _ Ks).fun_div (((hasDerivAt_id' _).mul_const x).const_sub Vs) (by positivity)
  rw [hder.deriv]
  ring

/-- In a stage whose input rests low, the rising delay of the trailing edge minus the falling delay of the leading edge is As + ds·(1 − ml − mt). -/
theorem width_gain_of_stage_with_input_resting_low (As ds Ks ml mt : ℝ) (hAs : 0 < As) (hds : 0 < ds) (hKs : 0 < Ks) (hml : 0 < ml)
    (hmt : 0 < mt) :
    Ks + As / 2 + ds * (1 - mt) - (Ks - As / 2 + ds * ml) = As + ds * (1 - ml - mt) := by
  ring

/-- In a stage whose input rests high, the falling delay of the trailing edge minus the rising delay of the leading edge is −As + ds·(1 − ml − mt). -/
theorem width_gain_of_stage_with_input_resting_high (As ds Ks ml mt : ℝ) (hAs : 0 < As) (hds : 0 < ds) (hKs : 0 < Ks) (hml : 0 < ml)
    (hmt : 0 < mt) :
    Ks - As / 2 + ds * (1 - mt) - (Ks + As / 2 + ds * (1 - (1 - ml))) = (-As) + ds * (1 - ml - mt) := by
  ring

/-- At fixed ws and ts, the derivative of the gain factor g with respect to z = exp(−Ts/ts), taken at z = 0 (isolated pulses), is −2·sinh(ws/ts). -/
theorem rare_pulse_gain_slope_in_period_decay_factor (ws ts : ℝ) (hws : 0 < ws) (hts : 0 < ts) :
    deriv (fun z ↦ (exp ((-ws) / ts) - z * exp (ws / ts)) / (1 - z)) 0 = (-2) * sinh (ws / ts) := by
  have hder : HasDerivAt (fun z ↦ (exp ((-ws) / ts) - z * exp (ws / ts)) / (1 - z)) _ 0 :=
    (((hasDerivAt_id' _).mul_const (exp (ws / ts))).const_sub (exp ((-ws) / ts))).fun_div ((hasDerivAt_id' _).const_sub 1) (by positivity)
  rw [hder.deriv]
  simp only [Real.sinh_eq, Real.cosh_eq, Real.tanh_eq_sinh_div_cosh]
  field_simp
  ring

/-- The expression (1 − (1 − 2·ws/Ts)²)·(Ts/(2·ts))²/6 equals ws·(Ts − ws)/(6·ts²). This quantity is the relative reduction subtracted from 1 in the rapid-pulse approximation g ≈ (1 − 2·ws/Ts)·(1 − ws·(Ts − ws)/(6·ts²)). -/
theorem two_forms_of_rapid_pulse_relative_gain_reduction_agree (ws Ts ts : ℝ) (hws : 0 < ws) (hTs : 0 < Ts) (hts : 0 < ts) :
    (1 - (1 - 2 * ws / Ts) ^ 2) * (Ts / (2 * ts)) ^ 2 / 6 = ws * (Ts - ws) / (6 * ts ^ 2) := by
  field_simp
  ring

/-- At fixed Ts and ts, the derivative of the gain factor g with respect to the pulse width x, taken at x = 0, is −1/(ts·tanh(Ts/(2·ts))). -/
theorem narrow_pulse_gain_slope_in_width (Ts ts : ℝ) (hTs : 0 < Ts) (hts : 0 < ts) :
    deriv (fun x ↦ sinh ((Ts - 2 * x) / (2 * ts)) / sinh (Ts / (2 * ts))) 0 = (-1) / (ts * tanh (Ts / (2 * ts))) := by
  have hder : HasDerivAt (fun x ↦ sinh ((Ts - 2 * x) / (2 * ts)) / sinh (Ts / (2 * ts))) _ 0 :=
    ((((hasDerivAt_id' _).const_mul 2).const_sub Ts).div_const (2 * ts)).sinh.div_const (sinh (Ts / (2 * ts)))
  rw [hder.deriv]
  simp only [Real.sinh_eq, Real.cosh_eq, Real.tanh_eq_sinh_div_cosh]
  field_simp
  ring

end PulseBroadeningInAnInverterChain
